import Mathlib

/-!
# Temperature dependence of the reaction probability in spontaneous etching of tungsten by XeF₂

In this model, XeF₂ molecules strike tungsten at surface temperature T. A molecule is trapped with constant probability al = α. Trapped molecules are dilute and independent; they desorb with rate constant k_d = ν_d·exp(−E_d/kT) or react with k_r = ν_r·exp(−E_r/kT), where E_d > E_r and k is Boltzmann's constant. Untrapped molecules react directly with probability b·exp(−E/kT).

The symbols, all positive, are u = 1/(kT), a1 = α·ν_r/ν_d, b1 = (1 − α)·b, d1 = E_d − E_r, and e1 = E, the barrier of the direct reaction. The branching ratio is r = k_r/k_d = (a1/al)·exp(u·d1).

The total reaction probability is al·r/(1 + r) + b1·exp(−u·e1). In the weak-reaction limit r ≪ 1, its first term becomes a1·exp(u·d1). Derivatives are taken with respect to u, with the other symbols held fixed.
-/

open Real

namespace TemperatureDependenceOfTheReactionProbability

/-- The reaction probability in the weak-reaction limit, a1·exp(u·d1) + b1·exp(−u·e1), has derivative a1·d1·exp(u·d1) − b1·e1·exp(−u·e1) with respect to u = 1/(kT). -/
theorem weak_limit_reaction_probability_deriv_inverse_temperature (a1 b1 d1 e1 u : ℝ) (ha1 : 0 < a1) (hb1 : 0 < b1) (hd1 : 0 < d1) (he1 : 0 < e1)
    (hu : 0 < u) :
    deriv (fun u ↦ a1 * exp (u * d1) + b1 * exp ((-u) * e1)) u = a1 * d1 * exp (u * d1) - b1 * e1 * exp ((-u) * e1) := by
  have hder : HasDerivAt (fun u ↦ a1 * exp (u * d1) + b1 * exp ((-u) * e1)) _ u :=
    (((hasDerivAt_id' _).mul_const d1).exp.const_mul a1).fun_add (((hasDerivAt_id' _).fun_neg.mul_const e1).exp.const_mul b1)
  rw [hder.deriv]
  ring

/-- The full reaction probability al·r/(1 + r) + b1·exp(−u·e1), with branching ratio r = (a1/al)·exp(u·d1), has derivative a1·d1·exp(u·d1)/(1 + r)² − b1·e1·exp(−u·e1) with respect to u = 1/(kT). -/
theorem full_reaction_probability_deriv_inverse_temperature (a1 b1 d1 e1 u al : ℝ) (ha1 : 0 < a1) (hb1 : 0 < b1) (hd1 : 0 < d1) (he1 : 0 < e1)
    (hu : 0 < u) (hal : 0 < al) :
    deriv (fun u ↦ al * (a1 / al) * exp (u * d1) / (1 + a1 / al * exp (u * d1)) + b1 * exp ((-u) * e1)) u = a1 * d1 * exp (u * d1) / (1 + a1 / al * exp (u * d1)) ^ 2 - b1 * e1 * exp ((-u) * e1) := by
  have hder : HasDerivAt (fun u ↦ al * (a1 / al) * exp (u * d1) / (1 + a1 / al * exp (u * d1)) + b1 * exp ((-u) * e1)) _ u :=
    ((((hasDerivAt_id' _).mul_const d1).exp.const_mul (al * (a1 / al))).fun_div ((((hasDerivAt_id' _).mul_const d1).exp.const_mul (a1 / al)).const_add 1) (by positivity)).fun_add (((hasDerivAt_id' _).fun_neg.mul_const e1).exp.const_mul b1)
  rw [hder.deriv]
  field_simp
  ring

end TemperatureDependenceOfTheReactionProbability
